import Mathlib

/-!
# Closing time of a field-accelerated filament gap

A metal filament grows across an electrolyte gap of width x, initially L, fed by ions of charge q hopping a distance a. Voltage V and temperature T are constant. The uniform field V/x lowers the forward barrier by bb/x in units of kT, where bb = qaV/(2kT) and k is Boltzmann's constant. Neglecting backward hops, dx/dt = −v₀ exp(+bb/x), continued to x = 0, with v₀ independent of x and V.

With B = bb/L, the closing time is t_c = [L exp(−B) − bb E₁(B)]/v₀, E₁ being the exponential integral. Equivalently, t_c = (L/v₀) exp(−B) ∫₀^∞ exp(−B·sg)/(1 + sg)² d(sg), with the integration variable sg = L/x − 1. Its high-field form, for large B, is t_∞ = (L/v₀) exp(−B)/B. The symbol y denotes an increase of bb/x above its initial value B.
-/

open Real

namespace ClosingTimeOfAFieldAccelerated

/-- For positive x and bb, the derivative of x exp(−bb/x) with respect to x is (1 + bb/x) exp(−bb/x). The function differentiated is the first term of v₀ t_c for a starting width x. -/
theorem deriv_width_mul_exp_neg_barrier_lowering (x bb : ℝ) (hx : 0 < x) (hbb : 0 < bb) :
    deriv (fun x ↦ x * exp ((-bb) / x)) x = (1 + bb / x) * exp ((-bb) / x) := by
  have hder : HasDerivAt (fun x ↦ x * exp ((-bb) / x)) _ x :=
    (hasDerivAt_id' _).fun_mul ((hasDerivAt_const _ (-bb)).fun_div (hasDerivAt_id' _) (by positivity)).exp
  rw [hder.deriv]
  field_simp
  ring

/-- For sg > 0, the factor 1/(1 + sg)² in the closing-time integral minus its linear approximation 1 − 2 sg equals sg² (3 + 2 sg)/(1 + sg)². -/
theorem inverse_square_sub_linear_approximation (sg : ℝ) (hsg : 0 < sg) :
    1 / (1 + sg) ^ 2 - (1 - 2 * sg) = sg ^ 2 * (3 + 2 * sg) / (1 + sg) ^ 2 := by
  field_simp
  ring

/-- For sg > 0, the quadratic approximation 1 − 2 sg + 3 sg² minus the factor 1/(1 + sg)² in the closing-time integral equals sg³ (4 + 3 sg)/(1 + sg)². -/
theorem quadratic_approximation_sub_inverse_square (sg : ℝ) (hsg : 0 < sg) :
    1 - 2 * sg + 3 * sg ^ 2 - 1 / (1 + sg) ^ 2 = sg ^ 3 * (4 + 3 * sg) / (1 + sg) ^ 2 := by
  field_simp
  ring

/-- For B > 0, the high-field closing time in units of L/v₀, exp(−B)/B, divided by its value at B + 1 equals e (B + 1)/B. -/
theorem high_field_time_ratio_for_unit_step (B : ℝ) (hB : 0 < B) :
    exp (-B) / B / (exp (-(B + 1)) / (B + 1)) = exp 1 * (B + 1) / B := by
  simp only [Real.exp_add, Real.exp_sub, Real.exp_neg]
  field_simp

/-- For positive B and y, when the filament has crossed the fraction y/(B + y) of the initial gap, the barrier lowering in units of kT, bb/x = B/(1 − y/(B + y)), exceeds its initial value B by y. -/
theorem barrier_lowering_increase_after_tip_advance (B y : ℝ) (hB : 0 < B) (hy : 0 < y) (hne : 1 - y / (B + y) ≠ 0) :
    B / (1 - y / (B + y)) - B = y := by
  grind

end ClosingTimeOfAFieldAccelerated
